import Mathlib

/-!
# Multiphonon emission and capture barriers of an electron trap

An electron trap couples linearly to one classical harmonic lattice coordinate q of stiffness kap. The bound electron has energy −d − g·q relative to the conduction band edge, with coupling constant g; the band electron's energy is independent of q. Transitions occur at fixed q and conserve energy.

The thermal ionization energy w is measured between the relaxed states, the optical ionization energy o at fixed q from the relaxed occupied state. The relaxation energy is s = g²/(2·kap) = o − w. The barrier for emission to the band edge is b = o²/(4(o − w)).

In the Arrhenius slope, y is the inverse temperature 1/(k_B·T), and the emission rate is taken proportional to √y·exp(−y·b). In the capture energy, y is instead the electron's energy above the band edge.
-/

open Real

namespace MultiphononEmissionAndCaptureBarriersOf

/-- The total energy of the occupied trap is a parabola in q centred at g/kap. Its value there is −d minus the relaxation energy g²/(2·kap). -/
theorem occupied_trap_energy_completed_square (kap g q d : ℝ) (hkap : 0 < kap) (hg : 0 < g) :
    kap * q ^ 2 / 2 - g * q - d = g ^ 2 / (2 * kap) * (q * kap / g - 1) ^ 2 - g ^ 2 / (2 * kap) - d := by
  field_simp
  ring

/-- At fixed thermal energy w, and for o ≠ w, the derivative of the emission barrier with respect to the optical energy o is o(o − 2w)/(4(o − w)²). -/
theorem emission_barrier_deriv_optical_energy (w o : ℝ) (hw : 0 < w) (ho : 0 < o) (hne : 4 * (o - w) ≠ 0) (hne1 : 4 * (o - w) ^ 2 ≠ 0) :
    deriv (fun o ↦ o ^ 2 / (4 * (o - w))) o = o * (o - 2 * w) / (4 * (o - w) ^ 2) := by
  have hder : HasDerivAt (fun o ↦ o ^ 2 / (4 * (o - w))) _ o :=
    ((hasDerivAt_id' _).fun_pow 2).fun_div (((hasDerivAt_id' _).sub_const w).const_mul 4) hne
  rw [hder.deriv]
  field_simp
  ring

/-- At fixed optical energy o, and for o ≠ w, the derivative of the emission barrier with respect to the thermal energy w is o²/(4(o − w)²). -/
theorem emission_barrier_deriv_thermal_energy (w o : ℝ) (hw : 0 < w) (ho : 0 < o) (hne : 4 * (o - w) ≠ 0) (hne1 : 4 * (o - w) ^ 2 ≠ 0) :
    deriv (fun w ↦ o ^ 2 / (4 * (o - w))) w = o ^ 2 / (4 * (o - w) ^ 2) := by
  have hder : HasDerivAt (fun w ↦ o ^ 2 / (4 * (o - w))) _ w :=
    (hasDerivAt_const _ (o ^ 2)).fun_div (((hasDerivAt_id' _).const_sub o).const_mul 4) hne
  rw [hder.deriv]
  field_simp
  ring

/-- The negative derivative of (log y)/2 − y·b, the logarithm of the emission rate up to a constant, with respect to the inverse temperature y is b − 1/(2y), that is, the emission barrier minus k_B·T/2. -/
theorem arrhenius_slope_eq_barrier_sub_half_thermal_energy (y b : ℝ) (hy : 0 < y) (hb : 0 < b) :
    -deriv (fun y ↦ log y / 2 - y * b) y = b - 1 / (2 * y) := by
  have hder : HasDerivAt (fun y ↦ log y / 2 - y * b) _ y :=
    (((hasDerivAt_id' _).log (by positivity)).div_const 2).fun_sub ((hasDerivAt_id' _).mul_const b)
  rw [hder.deriv]
  ring

/-- For capture from energy y above the band edge, the electron's energy y plus the lattice's share (w − s + y)²/(4s) equals the barrier (w + s + y)²/(4s) for emission to that energy minus the thermal ionization energy w. -/
theorem total_capture_energy_eq_emission_barrier_sub_thermal_ionization_energy (s w y : ℝ) (hs : 0 < s) (hw : 0 < w) (hy : 0 < y) :
    y + (w - s + y) ^ 2 / (4 * s) = (w + s + y) ^ 2 / (4 * s) - w := by
  field_simp
  ring

end MultiphononEmissionAndCaptureBarriersOf
